import Mathlib

/-!
# Heat fluxes and square identities for a staged thermoelectric cooler

A thermoelectric cooler has stages thermally in series, with steady one-dimensional flow. Position x runs from cold to hot. S is the Seebeck coefficient, kap the thermal conductivity, rho or rr the resistivity, j the current density, T the temperature and g = dT/dx. The heat flux is q = S·T·j−kap·g, and energy conservation gives dq/dx = rho·j²+S·j·g.

The first two theorems concern a stage with uniform coefficients, leg length ell, cold-end temperature a and hot-end temperature a+D. Its profile is taken as T(x) = a+D·x/ell+rho·j²·x·(ell−x)/(2·kap).

In the last two, the coefficients may vary, but ZT = S²·T/(rr·kap) is constant, with u = √(1+ZT) and ε = (u−1)/(u+1). Further, js = (1+u)·kap·g/(S·T) is a reference current density and w = S·T·j/(kap·g) a dimensionless current. Within a stage, the local relations give d(ln q)/d(ln T) = (w²/(u²−1)+w)/(w−1).
-/

open Real

namespace HeatFluxesAndSquareIdentitiesFor

/-- For the parabolic temperature profile, the heat flux at the cold end x = 0 is the Peltier term S·a·j, minus the back-conduction kap·D/ell, minus half the Joule heat per area, rho·j²·ell/2. -/
theorem heat_flux_at_cold_end (a D ell S rho kap j : ℝ) (ha : 0 < a) (hD : 0 < D) (hell : 0 < ell) (hS : 0 < S)
    (hrho : 0 < rho) (hkap : 0 < kap) (hj : 0 < j) :
    S * a * j - kap * deriv (fun x ↦ a + D * x / ell + rho * j ^ 2 * x * (ell - x) / (2 * kap)) 0 = S * a * j - kap * D / ell - rho * j ^ 2 * ell / 2 := by
  have hder : HasDerivAt (fun x ↦ a + D * x / ell + rho * j ^ 2 * x * (ell - x) / (2 * kap)) _ 0 :=
    ((((hasDerivAt_id' _).const_mul D).div_const ell).const_add a).fun_add ((((hasDerivAt_id' _).const_mul (rho * j ^ 2)).fun_mul ((hasDerivAt_id' _).const_sub ell)).div_const (2 * kap))
  rw [hder.deriv]
  field_simp
  ring

/-- For the parabolic temperature profile, the heat flux at the hot end x = ell is the Peltier term S·(a+D)·j, minus the back-conduction kap·D/ell, plus half the Joule heat per area, rho·j²·ell/2. -/
theorem heat_flux_at_hot_end (a D ell S rho kap j : ℝ) (ha : 0 < a) (hD : 0 < D) (hell : 0 < ell) (hS : 0 < S)
    (hrho : 0 < rho) (hkap : 0 < kap) (hj : 0 < j) :
    S * (a + D) * j - kap * deriv (fun x ↦ a + D * x / ell + rho * j ^ 2 * x * (ell - x) / (2 * kap)) ell = S * (a + D) * j - kap * D / ell + rho * j ^ 2 * ell / 2 := by
  have hder : HasDerivAt (fun x ↦ a + D * x / ell + rho * j ^ 2 * x * (ell - x) / (2 * kap)) _ ell :=
    ((((hasDerivAt_id' _).const_mul D).div_const ell).const_add a).fun_add ((((hasDerivAt_id' _).const_mul (rho * j ^ 2)).fun_mul ((hasDerivAt_id' _).const_sub ell)).div_const (2 * kap))
  rw [hder.deriv]
  field_simp
  ring

/-- When ZT = u²−1, the electrical power per volume rr·j²+S·j·g minus q·g/(ε·T) equals rr·(j−js)², the resistivity times the squared departure of the current density from js. -/
theorem power_density_minus_weighted_flux_eq_resistivity_mul_square (S kap j g T u js rr : ℝ) (hS : 0 < S) (hkap : 0 < kap) (hj : 0 < j) (hg : 0 < g)
    (hT : 0 < T) (hu : 0 < u) (hne : (u ^ 2 - 1) * kap ≠ 0) (hne1 : u - 1 ≠ 0)
    (ejs : js = (1 + u) * kap * g / (S * T)) (err : rr = S ^ 2 * T / ((u ^ 2 - 1) * kap)) :
    rr * j ^ 2 + S * j * g - (u + 1) / (u - 1) * (S * T * j - kap * g) * g / T = rr * (j - js) ^ 2 := by
  subst err ejs
  grind

/-- The expression (w²/(u²−1)+w)/(w−1) for the logarithmic growth of the heat flux with temperature, minus 1/ε, equals (w−1−u)²/((u²−1)·(w−1)). -/
theorem log_flux_growth_minus_inverse_epsilon_eq_square_quotient (w u : ℝ) (hw : 0 < w) (hu : 0 < u) (hne : w - 1 ≠ 0) (hne1 : u ^ 2 - 1 ≠ 0)
    (hne2 : u - 1 ≠ 0) (hne3 : (u ^ 2 - 1) * (w - 1) ≠ 0) :
    (w ^ 2 / (u ^ 2 - 1) + w) / (w - 1) - (u + 1) / (u - 1) = (w - 1 - u) ^ 2 / ((u ^ 2 - 1) * (w - 1)) := by
  field_simp
  ring

end HeatFluxesAndSquareIdentitiesFor
